import Mathlib

/-!
# Pulse edges and the loaded quality factor of a series resonant circuit

A capacitive plasma reactor at a fixed plasma state is modelled as a linear series loop: inductance Ls, a capacitance, and load resistance r (plasma and coil losses). The generator is a sinusoidal emf of peak amplitude Vs and angular frequency ws behind a source resistance rs. The loop is tuned to ws, and the current envelope changes little per cycle. The steady, cycle-averaged load power is r·Vs²/(2(r + rs)²).

At time t after switch-on from rest, env is the current amplitude, rising with time constant 2Ls/(r + rs). The amplitude envwrong is a mistaken version for the match r = rs, whose time constant 2Ls/r omits the damping by rs. For a current amplitude A, the voltage amplitude at the generator terminals is 2Ls·dA/dt + r·A. The unloaded quality factor is ws·Ls/r and the loaded one is ws·Ls/(r + rs). All parameters and t are positive.
-/

open Real

namespace PulseEdgesAndTheLoadedQuality

/-- For a fixed generator, the derivative of the steady load power with respect to the load resistance r vanishes at the match r = rs. -/
theorem load_power_stationary_at_match (rs Vs : ℝ) (hrs : 0 < rs) (hVs : 0 < Vs) :
    deriv (fun r ↦ r * Vs ^ 2 / (2 * (r + rs) ^ 2)) rs = 0 := by
  have hder : HasDerivAt (fun r ↦ r * Vs ^ 2 / (2 * (r + rs) ^ 2)) _ rs :=
    ((hasDerivAt_id' _).mul_const (Vs ^ 2)).fun_div ((((hasDerivAt_id' _).add_const rs).fun_pow 2).const_mul 2) (by positivity)
  rw [hder.deriv]
  ring

/-- For the mistaken envelope envwrong, which rises towards Vs/(2r) with the unloaded time constant 2Ls/r, the terminal voltage amplitude 2Ls·d(envwrong)/dt + r·envwrong equals Vs/2 at every time t > 0. -/
theorem unloaded_envelope_implies_constant_half_terminal_voltage (t Ls r Vs envwrong : ℝ) (ht : 0 < t) (hLs : 0 < Ls) (hr : 0 < r) (hVs : 0 < Vs)
    (eenvwrong : envwrong = Vs / (2 * r) * (1 - exp ((-t) * r / (2 * Ls)))) :
    2 * Ls * deriv (fun t ↦ Vs / (2 * r) * (1 - exp ((-t) * r / (2 * Ls)))) t + r * envwrong = Vs / 2 := by
  subst eenvwrong
  have hder : HasDerivAt (fun t ↦ Vs / (2 * r) * (1 - exp ((-t) * r / (2 * Ls)))) _ t :=
    ((((hasDerivAt_id' _).fun_neg.mul_const r).div_const (2 * Ls)).exp.const_sub 1).const_mul (Vs / (2 * r))
  rw [hder.deriv]
  field_simp
  ring

/-- For the envelope env, which rises towards Vs/(r + rs) with the loaded time constant 2Ls/(r + rs), the terminal voltage amplitude 2Ls·d(env)/dt + r·env equals the emf amplitude Vs minus the drop rs·env across the source resistance at every time t > 0. -/
theorem loaded_envelope_terminal_voltage_eq_emf_minus_source_drop (t Ls r rs Vs env : ℝ) (ht : 0 < t) (hLs : 0 < Ls) (hr : 0 < r) (hrs : 0 < rs)
    (hVs : 0 < Vs) (eenv : env = Vs / (r + rs) * (1 - exp ((-t) * (r + rs) / (2 * Ls)))) :
    2 * Ls * deriv (fun t ↦ Vs / (r + rs) * (1 - exp ((-t) * (r + rs) / (2 * Ls)))) t + r * env = Vs - rs * env := by
  subst eenv
  have hder : HasDerivAt (fun t ↦ Vs / (r + rs) * (1 - exp ((-t) * (r + rs) / (2 * Ls)))) _ t :=
    ((((hasDerivAt_id' _).fun_neg.mul_const (r + rs)).div_const (2 * Ls)).exp.const_sub 1).const_mul (Vs / (r + rs))
  rw [hder.deriv]
  field_simp
  ring

/-- The unloaded quality factor divided by the loaded quality factor equals 1 + rs/r. -/
theorem unloaded_to_loaded_quality_factor_ratio (Ls r rs ws : ℝ) (hLs : 0 < Ls) (hr : 0 < r) (hrs : 0 < rs) (hws : 0 < ws) :
    ws * Ls / r / (ws * Ls / (r + rs)) = 1 + rs / r := by
  field_simp

end PulseEdgesAndTheLoadedQuality
